import Mathlib

/-!
# Electrostatics of the barrier top in a nanowire transistor

In an n-channel nanowire transistor, the top of the energy barrier between source and drain is treated as a node coupled to three electrodes (gate, drain and source) through constant capacitances. The charge on the node equals the sum of the capacitor charges.

For the three electrodes, s1, s2, s3 are the capacitances per unit length to the barrier top, v1, v2, v3 the electrode voltages, and f1, f2, f3 the constant built-in potential offsets. The elementary charge is qs > 0, ns is the number of electrons per unit length at the barrier top, and nr is the reference value of ns at which the node is neutral. The electrostatic potential of the barrier top is psis, so the potential energy of an electron there is −qs·psis.
-/

open Real

namespace ElectrostaticsOfTheBarrierTopIn

/-- With the given expression for the barrier-top potential, the charges of the three capacitors add up to the node charge −qs·(ns − nr). -/
theorem barrier_potential_satisfies_charge_balance (s1 s2 s3 v1 v2 v3 f1 f2 f3 qs ns nr psis : ℝ) (hs1 : 0 < s1) (hs2 : 0 < s2)
    (hs3 : 0 < s3) (hv1 : 0 < v1) (hv2 : 0 < v2) (hv3 : 0 < v3) (hf1 : 0 < f1) (hf2 : 0 < f2)
    (hf3 : 0 < f3) (hqs : 0 < qs) (hns : 0 < ns) (hnr : 0 < nr)
    (epsis : psis = (s1 * (v1 - f1) + s2 * (v2 - f2) + s3 * (v3 - f3) - qs * (ns - nr)) / (s1 + s2 + s3)) :
    s1 * (psis - v1 + f1) + s2 * (psis - v2 + f2) + s3 * (psis - v3 + f3) = (-qs) * (ns - nr) := by
  subst epsis
  field_simp
  ring

/-- For the same potential, the electron potential energy at the barrier top splits into a term free of electrode voltages and electron density, a term linear in the electrode voltages, and the charging term qs²·ns/(s1 + s2 + s3). -/
theorem electron_energy_eq_constant_sub_electrode_add_charging (s1 s2 s3 v1 v2 v3 f1 f2 f3 qs ns nr psis : ℝ) (hs1 : 0 < s1) (hs2 : 0 < s2)
    (hs3 : 0 < s3) (hv1 : 0 < v1) (hv2 : 0 < v2) (hv3 : 0 < v3) (hf1 : 0 < f1) (hf2 : 0 < f2)
    (hf3 : 0 < f3) (hqs : 0 < qs) (hns : 0 < ns) (hnr : 0 < nr)
    (epsis : psis = (s1 * (v1 - f1) + s2 * (v2 - f2) + s3 * (v3 - f3) - qs * (ns - nr)) / (s1 + s2 + s3)) :
    (-qs) * psis = (qs * (s1 * f1 + s2 * f2 + s3 * f3) - qs ^ 2 * nr) / (s1 + s2 + s3) - qs * (s1 * v1 + s2 * v2 + s3 * v3) / (s1 + s2 + s3) + qs ^ 2 * ns / (s1 + s2 + s3) := by
  subst epsis
  ring

end ElectrostaticsOfTheBarrierTopIn
